import Mathlib

/-!
# Minimum nitrogen demand of silica carbonitridation

Carbonitridation, 3 SiO₂ + 6 C + 2 N₂ → Si₃N₄ + 6 CO, is taken as the only reaction, at uniform, constant temperature and pressure P. The solids are pure phases, the gas is an ideal N₂–CO mixture, the feed is pure N₂, and nothing removes CO selectively. The outlet CO fraction then cannot exceed its equilibrium value, which sets a minimum feed.

The symbol y is a CO mole fraction: of a gas parcel, of the mixed outlet gas, or at equilibrium, as each comment specifies. The ratio q is P/p₀, with p₀ the standard pressure. A parcel holds a moles of CO and b moles of N₂; x is the extent of reaction counted from these amounts. Specific feed means moles of N₂ fed per mole of Si₃N₄ formed, and n is its minimum.
-/

open Real

namespace MinimumNitrogenDemandOfSilicaCarbonitridation

/-- For a parcel with CO fraction y, the reaction quotient (yq)⁶/((1 − y)q)² equals y⁶q⁴/(1 − y)². -/
theorem reaction_quotient_in_co_fraction (y q : ℝ) (hy : 0 < y) (hq : 0 < q) (hne : ((1 - y) * q) ^ 2 ≠ 0)
    (hne1 : (1 - y) ^ 2 ≠ 0) :
    (y * q) ^ 6 / ((1 - y) * q) ^ 2 = y ^ 6 * q ^ 4 / (1 - y) ^ 2 := by
  field_simp

/-- With y the equilibrium CO fraction, a parcel's CO excess, defined as (1 − y)a − yb, equals its total amount a + b times the difference between its own CO fraction a/(a + b) and y. -/
theorem co_excess_eq_total_moles_mul_fraction_difference (y a b : ℝ) (hy : 0 < y) (ha : 0 < a) (hb : 0 < b) :
    (1 - y) * a - y * b = (a + b) * (a / (a + b) - y) := by
  field_simp
  ring

/-- With y the equilibrium CO fraction, the CO excess of a parcel holding a + 6x moles of CO and b − 2x moles of N₂ has derivative 6 − 4y with respect to the extent x. -/
theorem deriv_co_excess_wrt_extent (y x a b : ℝ) (hy : 0 < y) (hx : 0 < x) (ha : 0 < a) (hb : 0 < b) :
    deriv (fun x ↦ (1 - y) * (a + 6 * x) - y * (b - 2 * x)) x = 6 - 4 * y := by
  have hder : HasDerivAt (fun x ↦ (1 - y) * (a + 6 * x) - y * (b - 2 * x)) _ x :=
    ((((hasDerivAt_id' _).const_mul 6).const_add a).const_mul (1 - y)).fun_sub ((((hasDerivAt_id' _).const_mul 2).const_sub b).const_mul y)
  rw [hder.deriv]
  ring

/-- The specific feed 6/y − 4 that the mole balance gives for an outlet CO fraction y equals the 2 moles of N₂ bound in the nitride plus the 6(1 − y)/y moles that dilute the CO. -/
theorem specific_feed_eq_bound_plus_diluting_nitrogen (y : ℝ) (hy : 0 < y) :
    6 / y - 4 = 2 + 6 * (1 - y) / y := by
  field_simp
  ring

/-- With y the equilibrium CO fraction, feeding the minimum 2 + 6(1 − y)/y moles of N₂, consuming 2 of them and releasing 6 moles of CO gives an outlet CO fraction equal to y. -/
theorem outlet_fraction_at_minimum_feed_eq_equilibrium_fraction (y : ℝ) (hy : 0 < y) (hne : 2 + 6 * (1 - y) / y - 2 + 6 ≠ 0) :
    6 / (2 + 6 * (1 - y) / y - 2 + 6) = y := by
  field_simp
  ring

/-- With y the equilibrium CO fraction, the share of the minimum specific feed 2 + 6(1 − y)/y that ends in the nitride is y/(3 − 2y). -/
theorem nitrogen_utilisation_at_minimum_feed (y : ℝ) (hy : 0 < y) (hne : 2 + 6 * (1 - y) / y ≠ 0) (hne1 : 3 - 2 * y ≠ 0) :
    2 / (2 + 6 * (1 - y) / y) = y / (3 - 2 * y) := by
  grind

/-- At the CO fraction y = 6/(n + 4) that belongs to the minimum specific feed n, the expression y³/(1 − y) of the equilibrium condition equals 6³/((n − 2)(n + 4)²). -/
theorem equilibrium_expression_in_minimum_feed (n : ℝ) (hn : 0 < n) (hne : 1 - 6 / (n + 4) ≠ 0) (hne1 : (n - 2) * (n + 4) ^ 2 ≠ 0) :
    (6 / (n + 4)) ^ 3 / (1 - 6 / (n + 4)) = 6 ^ 3 / ((n - 2) * (n + 4) ^ 2) := by
  field_simp
  ring

/-- The expression s = (n − 2)(n + 4)/(3n²) for the sensitivity of the minimum feed, which is half its pressure exponent at fixed temperature, equals 3/8 − (8/3)(1/n − 1/8)². -/
theorem feed_sensitivity_completed_square (n : ℝ) (hn : 0 < n) :
    (n - 2) * (n + 4) / (3 * n ^ 2) = 3 / 8 - 8 / 3 * (1 / n - 1 / 8) ^ 2 := by
  field_simp
  ring

/-- With s = (n − 2)(n + 4)/(3n²), the expression 2sn/(n + 4) − 1 for the pressure exponent of the outlet gas volume per mole of nitride, at minimum feed and fixed temperature, equals −(n + 4)/(3n). -/
theorem outlet_volume_pressure_exponent_simplified (n : ℝ) (hn : 0 < n) :
    2 * ((n - 2) * (n + 4) / (3 * n ^ 2)) * n / (n + 4) - 1 = (-(n + 4)) / (3 * n) := by
  field_simp
  ring

end MinimumNitrogenDemandOfSilicaCarbonitridation
